import Mathlib

/-!
# Bitline signal of a ferroelectric memory cell

A ferroelectric capacitor connects a plate line to a floating, initially discharged bitline of linear capacitance b. To read the cell, the plate is raised from zero to the voltage u, written vsat + w where it exceeds vsat by w. The charge q that has flowed onto the plate-side electrode since the start of the read also appears on the bitline capacitance.

With v the voltage across the ferroelectric capacitor, the model takes q = c0·v for datum 0, which does not switch. For datum 1, which switches, it takes q = c1·v up to v = vsat, where switching is complete, and q = qsw + cd·v above. Here cd is the dielectric capacitance, qsw is the polarization charge of full switching, c0 = cd and c1 = cd + qsw/vsat. The signal is the bitline voltage for datum 1 minus that for datum 0.
-/

open Real

namespace BitlineSignalOfAFerroelectricMemory

/-- With incomplete switching, the bitline voltages c1·u/(c1 + b) for datum 1 and c0·u/(c0 + b) for datum 0 differ by u·b·(c1 − c0)/((c0 + b)·(c1 + b)). -/
theorem signal_of_incomplete_switching (c0 c1 b u : ℝ) (hc0 : 0 < c0) (hc1 : 0 < c1) (hb : 0 < b) (hu : 0 < u) :
    c1 * u / (c1 + b) - c0 * u / (c0 + b) = u * b * (c1 - c0) / ((c0 + b) * (c1 + b)) := by
  field_simp
  ring

/-- The derivative of the incomplete-switching signal with respect to the bitline capacitance b is u·(c1 − c0)·(c0·c1 − b²)/((c0 + b)²·(c1 + b)²). -/
theorem deriv_signal_wrt_bitline_capacitance (c0 c1 b u : ℝ) (hc0 : 0 < c0) (hc1 : 0 < c1) (hb : 0 < b) (hu : 0 < u) :
    deriv (fun b ↦ c1 * u / (c1 + b) - c0 * u / (c0 + b)) b = u * (c1 - c0) * (c0 * c1 - b ^ 2) / ((c0 + b) ^ 2 * (c1 + b) ^ 2) := by
  have hder : HasDerivAt (fun b ↦ c1 * u / (c1 + b) - c0 * u / (c0 + b)) _ b :=
    ((hasDerivAt_const _ (c1 * u)).fun_div ((hasDerivAt_id' _).const_add c1) (by positivity)).fun_sub ((hasDerivAt_const _ (c0 * u)).fun_div ((hasDerivAt_id' _).const_add c0) (by positivity))
  rw [hder.deriv]
  field_simp
  ring

/-- At the bitline capacitance (cd + qsw/vsat)·vsat/w, the complete-switching formula for the datum 1 bitline voltage gives w, the plate voltage minus vsat. -/
theorem bitline_voltage_at_switching_boundary (cd qsw vsat w : ℝ) (hcd : 0 < cd) (hqsw : 0 < qsw) (hvsat : 0 < vsat) (hw : 0 < w) :
    (qsw + cd * (vsat + w)) / ((cd + qsw / vsat) * vsat / w + cd) = w := by
  field_simp
  ring

/-- For datum 1 before saturation, the potential q²/(2·c1) + q²/(2·b) − u·q is a square term centred at the charge u·c1·b/(c1 + b), minus a term independent of q. -/
theorem charge_potential_complete_square (c1 b u q : ℝ) (hc1 : 0 < c1) (hb : 0 < b) (hu : 0 < u) (hq : 0 < q) :
    q ^ 2 / (2 * c1) + q ^ 2 / (2 * b) - u * q = (1 / c1 + 1 / b) * (q - u * c1 * b / (c1 + b)) ^ 2 / 2 - u ^ 2 * c1 * b / (2 * (c1 + b)) := by
  field_simp
  ring

end BitlineSignalOfAFerroelectricMemory
